# First-order Paschen-Back energies of a finite Hamiltonian linear in the field have error at most C/b

An atom in a strong magnetic field has a Zeeman energy that outweighs its internal couplings, such as spin-orbit or hyperfine coupling. Without the diamagnetic term and in a finite basis, its Hamiltonian is

$$H(b)=bZ+A,\qquad b>0,$$

where $b$ is the field strength in energy units, $Z$ the dimensionless Zeeman operator and $A$ the field-independent part, which holds the internal couplings and any field-free energies. Both are Hermitian on a finite-dimensional complex space. Let $P$ project orthogonally onto the eigenspace of $Z$ with eigenvalue $z$; from here on, "the level" means this eigenspace. Let $u$ be a unit vector in the level with $PAu=au$ and $a$ real, so that $A$ has already been diagonalised within the level. "First order" means first order in $A$.

## The bound on the energy

There is a constant $C$, independent of $b$, such that for every $b>0$ some eigenvalue $e$ of $H(b)$ satisfies

$$|e-(bz+a)|\le \frac{C}{b}.$$

The condition $PAu=au$ gives $a=\langle u,Au\rangle$. If $u$ spans the level, the condition holds automatically with this $a$.

## High-field checks of a diagonalisation

A code that diagonalises $bZ+A$ in a finite orthonormal basis can compare its strong-field output with $bz+a$. In exact arithmetic the distance to the nearest eigenvalue, multiplied by $b$, stays bounded as $b$ grows. In floating-point arithmetic the rounding error of the eigenvalues can grow in proportion to $b$, so the computed product can grow as $b^2$ even when the code is correct. For a degenerate level, $a$ must come from diagonalising $PAP$ within the level; a diagonal element of $A$ in an arbitrary basis of the level is not enough.

## From a trial state to the error

**Residual bound.** Let $T$ be Hermitian with orthonormal eigenvectors $B_i$ and eigenvalues $e_i$. For $v\neq0$ and real $\mu$, put $c_i=\langle B_i,v\rangle$ and $r=\|Tv-\mu v\|$. Then $r^2=\sum_i(e_i-\mu)^2|c_i|^2$. If $|e_i-\mu|\,\|v\|>r$ held for all $i$, squaring, weighting by $|c_i|^2$ and summing would give $r^2\|v\|^2<\|v\|^2r^2$. So some eigenvalue satisfies $|e-\mu|\,\|v\|\le r$.

**Corrected state.** Since $PAu=au$, the vector $au-Au$ is orthogonal to the level. If $x$ is orthogonal to the range of $Z-z$, then $\|(Z-z)x\|^2=\langle x,(Z-z)^2x\rangle=0$, so $x$ lies in the level. Hence $au-Au$ lies in that range, and $(Z-z)w=au-Au$ has a solution. Subtracting $Pw$ makes $w$ orthogonal to the level.

**Error.** For $v=u+w/b$,

$$\begin{aligned}(H(b)-bz-a)v&=b(Z-z)u+\big[(Z-z)w+(A-a)u\big]+\tfrac1b(A-a)w\\&=\tfrac1b(A-a)w.\end{aligned}$$

As $\langle u,w\rangle=0$, we have $\langle u,v\rangle=1$, so $\|v\|\ge1$ by Cauchy-Schwarz. The residual bound gives the result with $C=\|(A-a)w\|$.

**Nondegenerate level.** Here $PAu=\langle u,Au\rangle u$, and the coefficient is real because $A$ is Hermitian.

**Sharpness.** Take $Z=\sigma_z$, $A=\sigma_x$, $u=(1,0)$, so $z=1$ and $a=0$. The components of the eigenvalue equation are $v_1=(e-b)v_0$ and $v_0=(e+b)v_1$, so $e^2=b^2+1$. For $b\ge1$ this gives $|e|\le2b$ and $|e+b|\le3b$. From $(e-b)(e+b)=1$ follows $|e-b|\ge1/(3b)$.

## The Lean file

```lean
import Mathlib

open Module.End

namespace PaschenBack

noncomputable section

variable {V : Type*} [NormedAddCommGroup V] [InnerProductSpace ℂ V]

/-- The Hamiltonian `b Z + A`: a Zeeman operator `Z` scaled by the field strength `b`,
plus a field-independent coupling `A`. -/
def hamiltonian (Z A : V →ₗ[ℂ] V) (b : ℝ) : V →ₗ[ℂ] V := (b : ℂ) • Z + A

/-- For symmetric `Z` and `A` and a real field strength the Hamiltonian is symmetric. -/
theorem hamiltonian_isSymmetric {Z A : V →ₗ[ℂ] V} (hZ : Z.IsSymmetric)
    (hA : A.IsSymmetric) (b : ℝ) : (hamiltonian Z A b).IsSymmetric := by
  intro x y
  simp only [hamiltonian, LinearMap.add_apply, LinearMap.smul_apply, inner_add_left,
    inner_add_right, inner_smul_left, inner_smul_right, Complex.conj_ofReal, hZ x y, hA x y]

/-- Residual bound: for a symmetric operator `T` in finite dimension, a nonzero trial state `v`
and a trial energy `μ`, some eigenvalue `e` satisfies `|e - μ| ‖v‖ ≤ ‖T v - μ v‖`. -/
theorem exists_eigenvalue_near [FiniteDimensional ℂ V] {T : V →ₗ[ℂ] V} (hT : T.IsSymmetric)
    (μ : ℝ) {v : V} (hv : v ≠ 0) :
    ∃ e : ℝ, HasEigenvalue T (e : ℂ) ∧ |e - μ| * ‖v‖ ≤ ‖T v - (μ : ℂ) • v‖ := by
  by_contra! h
  have hn : Module.finrank ℂ V = Module.finrank ℂ V := rfl
  let B := hT.eigenvectorBasis hn
  let ev := hT.eigenvalues hn
  have hB : ∀ i, T (B i) = ((ev i : ℝ) : ℂ) • B i := fun i => hT.apply_eigenvectorBasis hn i
  have hev : ∀ i, HasEigenvalue T ((ev i : ℝ) : ℂ) := fun i => hT.hasEigenvalue_eigenvalues hn i
  have parseval : ∀ x : V, ‖x‖ ^ 2 = ∑ i, ‖inner ℂ (B i) x‖ ^ 2 := fun x => by
    rw [← B.repr.norm_map x, EuclideanSpace.norm_sq_eq]
    simp only [B.repr_apply_apply]
  -- the residual has components (e_i - μ) c_i in the eigenbasis
  have hc : ∀ i, ‖inner ℂ (B i) (T v - (μ : ℂ) • v)‖ = |ev i - μ| * ‖inner ℂ (B i) v‖ := by
    intro i
    have h1 : inner ℂ (B i) (T v - (μ : ℂ) • v)
        = ((ev i - μ : ℝ) : ℂ) * inner ℂ (B i) v := by
      rw [inner_sub_right, inner_smul_right, ← hT (B i) v, hB i, inner_smul_left,
        Complex.conj_ofReal, Complex.ofReal_sub]
      ring
    rw [h1, norm_mul, Complex.norm_real, Real.norm_eq_abs]
  have hlt : ∀ i, ‖T v - (μ : ℂ) • v‖ ^ 2 < (|ev i - μ| * ‖v‖) ^ 2 := fun i =>
    pow_lt_pow_left₀ (h (ev i) (hev i)) (norm_nonneg _) two_ne_zero
  have hex : ∃ i, inner ℂ (B i) v ≠ 0 := by
    by_contra! h0
    have h1 := parseval v
    simp only [h0, norm_zero, ne_eq, OfNat.ofNat_ne_zero, not_false_eq_true, zero_pow,
      Finset.sum_const_zero] at h1
    exact hv (norm_eq_zero.1 (pow_eq_zero_iff two_ne_zero |>.1 h1))
  obtain ⟨j, hj⟩ := hex
  have hsum : ∑ i, ‖T v - (μ : ℂ) • v‖ ^ 2 * ‖inner ℂ (B i) v‖ ^ 2
      < ∑ i, (|ev i - μ| * ‖v‖) ^ 2 * ‖inner ℂ (B i) v‖ ^ 2 :=
    Finset.sum_lt_sum (fun i _ => mul_le_mul_of_nonneg_right (hlt i).le (sq_nonneg _))
      ⟨j, Finset.mem_univ j, mul_lt_mul_of_pos_right (hlt j) (pow_pos (norm_pos_iff.2 hj) 2)⟩
  have hright : ∑ i, (|ev i - μ| * ‖v‖) ^ 2 * ‖inner ℂ (B i) v‖ ^ 2
      = ‖v‖ ^ 2 * ‖T v - (μ : ℂ) • v‖ ^ 2 := by
    rw [parseval (T v - (μ : ℂ) • v), Finset.mul_sum]
    refine Finset.sum_congr rfl fun i _ => ?_
    rw [hc i]
    ring
  rw [← Finset.mul_sum, ← parseval v, hright, mul_comm] at hsum
  exact lt_irrefl _ hsum

/-- First-order correction to the state, in finite dimension: if `Z` is symmetric and the projection
of `A u` onto the `z`-eigenspace of `Z` is `a u`, then `(Z - z) w = (a - A) u` has a solution `w`
orthogonal to that eigenspace. -/
theorem exists_state_correction [FiniteDimensional ℂ V] {Z A : V →ₗ[ℂ] V}
    (hZ : Z.IsSymmetric) {z a : ℝ} {u : V}
    (hPA : (eigenspace Z (z : ℂ)).starProjection (A u) = (a : ℂ) • u) :
    ∃ w ∈ (eigenspace Z (z : ℂ))ᗮ, Z w - (z : ℂ) • w = (a : ℂ) • u - A u := by
  let K := eigenspace Z (z : ℂ)
  let T : V →ₗ[ℂ] V := Z - (z : ℂ) • LinearMap.id
  have hTa : ∀ x, T x = Z x - (z : ℂ) • x := fun x => rfl
  have hTs : ∀ x y, inner ℂ (T x) y = inner ℂ x (T y) := fun x y => by
    simp only [hTa, inner_sub_left, inner_sub_right, inner_smul_left, inner_smul_right,
      Complex.conj_ofReal, hZ x y]
  have hy : (a : ℂ) • u - A u ∈ Kᗮ := by
    have h := Kᗮ.neg_mem (K.sub_starProjection_mem_orthogonal (A u))
    rwa [hPA, neg_sub] at h
  -- the range of Z - z is the orthogonal complement of its kernel
  have hr : (a : ℂ) • u - A u ∈ LinearMap.range T := by
    rw [← Submodule.orthogonal_orthogonal (LinearMap.range T), Submodule.mem_orthogonal]
    intro x hx
    have h1 := (Submodule.mem_orthogonal _ _).1 hx (T (T x)) ⟨T x, rfl⟩
    rw [hTs] at h1
    have h2 : T x = 0 := inner_self_eq_zero.1 h1
    exact (Submodule.mem_orthogonal _ _).1 hy x (mem_eigenspace_iff.2 (sub_eq_zero.1 h2))
  obtain ⟨w, hw⟩ := hr
  have hp : Z (K.starProjection w) = (z : ℂ) • K.starProjection w :=
    mem_eigenspace_iff.1 (K.starProjection_apply_mem w)
  refine ⟨w - K.starProjection w, K.sub_starProjection_mem_orthogonal w, ?_⟩
  rw [← hw, hTa, map_sub, hp]
  module

/-- With `Z u = z u` and `(Z - z) w = (a - A) u`, the trial state `u + w/b` at nonzero field `b`
misses the eigenvalue equation at energy `b z + a` by exactly `(A - a) w / b`. -/
theorem trial_residual {Z A : V →ₗ[ℂ] V} {z a b : ℝ} (hb : b ≠ 0) {u w : V}
    (hu : Z u = (z : ℂ) • u) (hw : Z w - (z : ℂ) • w = (a : ℂ) • u - A u) :
    hamiltonian Z A b (u + (b : ℂ)⁻¹ • w) - ((b * z + a : ℝ) : ℂ) • (u + (b : ℂ)⁻¹ • w)
      = (b : ℂ)⁻¹ • (A w - (a : ℂ) • w) := by
  have hbb : (b : ℂ) * (b : ℂ)⁻¹ = 1 := mul_inv_cancel₀ (Complex.ofReal_ne_zero.2 hb)
  simp only [hamiltonian, LinearMap.add_apply, LinearMap.smul_apply, map_add, map_smul,
    Complex.ofReal_add, Complex.ofReal_mul]
  generalize (b : ℂ)⁻¹ = β at *
  linear_combination (norm := module)
    (b : ℂ) • hu + ((b : ℂ) * β) • hw + hbb • ((a : ℂ) • u - A u)

/-- First-order Paschen-Back energies: let `Z`, `A` be symmetric in finite dimension and `u` a unit
vector in the `z`-eigenspace of `Z` such that `A u` projects onto that eigenspace as `a u`. Then for
some `C` and every field `b > 0`, `b Z + A` has an eigenvalue within `C / b` of `b z + a`. -/
theorem paschenBack_first_order [FiniteDimensional ℂ V] {Z A : V →ₗ[ℂ] V}
    (hZ : Z.IsSymmetric) (hA : A.IsSymmetric) {z a : ℝ} {u : V} (hn : ‖u‖ = 1)
    (hu : u ∈ eigenspace Z (z : ℂ))
    (hPA : (eigenspace Z (z : ℂ)).starProjection (A u) = (a : ℂ) • u) :
    ∃ C : ℝ, ∀ b : ℝ, 0 < b →
      ∃ e : ℝ, HasEigenvalue (hamiltonian Z A b) (e : ℂ) ∧ |e - (b * z + a)| ≤ C / b := by
  obtain ⟨w, hw, hZw⟩ := exists_state_correction hZ hPA
  refine ⟨‖A w - (a : ℂ) • w‖, fun b hb => ?_⟩
  have huw : inner ℂ u w = 0 := (Submodule.mem_orthogonal _ _).1 hw u hu
  -- the correction is orthogonal to u, so the trial state has norm at least one
  have hv : 1 ≤ ‖u + (b : ℂ)⁻¹ • w‖ := by
    have h := norm_inner_le_norm (𝕜 := ℂ) u (u + (b : ℂ)⁻¹ • w)
    have h1 : inner ℂ u (u + (b : ℂ)⁻¹ • w) = 1 := by
      rw [inner_add_right, inner_smul_right, huw, inner_self_eq_norm_sq_to_K, hn]
      simp
    rwa [h1, hn, norm_one, one_mul] at h
  obtain ⟨e, he, hle⟩ := exists_eigenvalue_near (hamiltonian_isSymmetric hZ hA b) (b * z + a)
    (norm_pos_iff.1 (lt_of_lt_of_le one_pos hv))
  rw [trial_residual hb.ne' (mem_eigenspace_iff.1 hu) hZw, norm_smul, norm_inv,
    Complex.norm_real, Real.norm_of_nonneg hb.le] at hle
  refine ⟨e, he, ?_⟩
  calc |e - (b * z + a)| ≤ |e - (b * z + a)| * ‖u + (b : ℂ)⁻¹ • w‖ :=
        le_mul_of_one_le_right (abs_nonneg _) hv
    _ ≤ b⁻¹ * ‖A w - (a : ℂ) • w‖ := hle
    _ = ‖A w - (a : ℂ) • w‖ / b := by ring

/-- Nondegenerate level: if the unit vector `u` spans the `z`-eigenspace of `Z`, with `Z` and `A`
symmetric in finite dimension, then for some `C` and every field `b > 0`, `b Z + A` has an
eigenvalue within `C / b` of `b z` plus the expectation value of `A` in `u`. -/
theorem paschenBack_nondegenerate [FiniteDimensional ℂ V] {Z A : V →ₗ[ℂ] V}
    (hZ : Z.IsSymmetric) (hA : A.IsSymmetric) {z : ℝ} {u : V} (hn : ‖u‖ = 1)
    (hu : u ∈ eigenspace Z (z : ℂ)) (hspan : ∀ x ∈ eigenspace Z (z : ℂ), ∃ c : ℂ, x = c • u) :
    ∃ C : ℝ, ∀ b : ℝ, 0 < b → ∃ e : ℝ, HasEigenvalue (hamiltonian Z A b) (e : ℂ) ∧
      |e - (b * z + (inner ℂ u (A u)).re)| ≤ C / b := by
  have hre : (((inner ℂ u (A u)).re : ℝ) : ℂ) = inner ℂ u (A u) :=
    Complex.conj_eq_iff_re.1 ((inner_conj_symm (A u) u).trans (hA u u))
  refine paschenBack_first_order hZ hA hn hu ?_
  rw [hre]
  refine Submodule.eq_starProjection_of_mem_orthogonal (Submodule.smul_mem _ _ hu) ?_
  rw [Submodule.mem_orthogonal]
  intro x hx
  obtain ⟨c, rfl⟩ := hspan x hx
  rw [inner_smul_left, inner_sub_right, inner_smul_right, inner_self_eq_norm_sq_to_K, hn]
  simp

/-- The Pauli operator `σz` on a two-level system. -/
def sigmaZ : EuclideanSpace ℂ (Fin 2) →ₗ[ℂ] EuclideanSpace ℂ (Fin 2) :=
  Matrix.toEuclideanLin !![1, 0; 0, -1]

/-- The Pauli operator `σx` on a two-level system. -/
def sigmaX : EuclideanSpace ℂ (Fin 2) →ₗ[ℂ] EuclideanSpace ℂ (Fin 2) :=
  Matrix.toEuclideanLin !![0, 1; 1, 0]

/-- `σz` keeps the first amplitude and reverses the sign of the second; `σx` exchanges them. -/
theorem sigma_apply (v : EuclideanSpace ℂ (Fin 2)) :
    sigmaZ v = !₂[v.ofLp 0, -v.ofLp 1] ∧ sigmaX v = !₂[v.ofLp 1, v.ofLp 0] := by
  constructor
  · ext i
    change (Matrix.mulVec !![1, 0; 0, -1] v.ofLp) i = _
    fin_cases i <;> simp [Matrix.mulVec, dotProduct, Fin.sum_univ_two]
  · ext i
    change (Matrix.mulVec !![0, 1; 1, 0] v.ofLp) i = _
    fin_cases i <;> simp [Matrix.mulVec, dotProduct, Fin.sum_univ_two]

/-- The operators `Z = σz`, `A = σx` and the state `u = (1, 0)` meet the hypotheses of
`paschenBack_first_order` with `z = 1` and `a = 0`. -/
theorem paschenBack_witness :
    sigmaZ.IsSymmetric ∧ sigmaX.IsSymmetric ∧ ‖(!₂[1, 0] : EuclideanSpace ℂ (Fin 2))‖ = 1 ∧
      !₂[1, 0] ∈ eigenspace sigmaZ ((1 : ℝ) : ℂ) ∧
      (eigenspace sigmaZ ((1 : ℝ) : ℂ)).starProjection (sigmaX !₂[1, 0])
        = ((0 : ℝ) : ℂ) • !₂[1, 0] := by
  refine ⟨fun x y => ?_, fun x y => ?_, ?_, ?_, ?_⟩
  · simp [(sigma_apply _).1, PiLp.inner_apply, Fin.sum_univ_two]
  · simp [(sigma_apply _).2, PiLp.inner_apply, Fin.sum_univ_two, add_comm]
  · simp [EuclideanSpace.norm_eq, Fin.sum_univ_two]
  · rw [mem_eigenspace_iff, (sigma_apply _).1]
    ext i
    fin_cases i <;> simp
  · rw [Complex.ofReal_zero, zero_smul]
    refine Submodule.eq_starProjection_of_mem_orthogonal (Submodule.zero_mem _) ?_
    rw [sub_zero, Submodule.mem_orthogonal]
    intro x hx
    have h := mem_eigenspace_iff.1 hx
    rw [(sigma_apply _).1, Complex.ofReal_one, one_smul] at h
    have h1 : -x.ofLp 1 = x.ofLp 1 :=
      congrArg (fun y : EuclideanSpace ℂ (Fin 2) => y.ofLp 1) h
    have h2 : x.ofLp 1 = 0 := by linear_combination (-1 / 2 : ℂ) * h1
    simp [(sigma_apply _).2, PiLp.inner_apply, Fin.sum_univ_two, h2]

/-- The order `1/b` is sharp: for `b ≥ 1` every eigenvalue of `b σz + σx` differs from the
first-order energy `b` by at least `1 / (3 b)`. -/
theorem paschenBack_sharp {b e : ℝ} (hb : 1 ≤ b)
    (he : HasEigenvalue (hamiltonian sigmaZ sigmaX b) (e : ℂ)) : 1 / (3 * b) ≤ |e - b| := by
  obtain ⟨v, hv⟩ := he.exists_hasEigenvector
  have h := hv.apply_eq_smul
  rw [hamiltonian, LinearMap.add_apply, LinearMap.smul_apply, (sigma_apply v).1,
    (sigma_apply v).2] at h
  have h0 : (b : ℂ) * v.ofLp 0 + v.ofLp 1 = e * v.ofLp 0 :=
    congrArg (fun y : EuclideanSpace ℂ (Fin 2) => y.ofLp 0) h
  have h1 : (b : ℂ) * -v.ofLp 1 + v.ofLp 0 = e * v.ofLp 1 :=
    congrArg (fun y : EuclideanSpace ℂ (Fin 2) => y.ofLp 1) h
  -- the secular equation e² = b² + 1
  have hsec : (e : ℂ) ^ 2 - ((b : ℂ) ^ 2 + 1) = 0 := by
    by_contra hne
    have e0 : v.ofLp 0 = 0 := (mul_eq_zero.1 (show
      ((e : ℂ) ^ 2 - ((b : ℂ) ^ 2 + 1)) * v.ofLp 0 = 0 by
        linear_combination (-(e : ℂ) - b) * h0 - h1)).resolve_left hne
    have e1 : v.ofLp 1 = 0 := by
      rw [e0] at h0
      linear_combination h0
    apply hv.2
    ext i
    fin_cases i
    · exact e0
    · exact e1
  have hE : e ^ 2 = b ^ 2 + 1 := by exact_mod_cast sub_eq_zero.1 hsec
  obtain ⟨hl, hr⟩ := abs_le.1 (abs_le_of_sq_le_sq (show e ^ 2 ≤ (2 * b) ^ 2 by nlinarith)
    (by linarith))
  have hsum : |e + b| ≤ 3 * b := abs_le.2 ⟨by linarith, by linarith⟩
  have hprod : |e - b| * |e + b| = 1 := by
    rw [← abs_mul, show (e - b) * (e + b) = 1 by linear_combination hE, abs_one]
  rw [div_le_iff₀ (by linarith), ← hprod]
  exact mul_le_mul_of_nonneg_left hsum (abs_nonneg _)

end

end PaschenBack
```

```lean
#print axioms PaschenBack.paschenBack_first_order
-- 'PaschenBack.paschenBack_first_order' depends on axioms: [propext, Classical.choice, Quot.sound]
#print axioms PaschenBack.paschenBack_nondegenerate
-- 'PaschenBack.paschenBack_nondegenerate' depends on axioms: [propext, Classical.choice, Quot.sound]
#print axioms PaschenBack.paschenBack_sharp
-- 'PaschenBack.paschenBack_sharp' depends on axioms: [propext, Classical.choice, Quot.sound]
```

## What the theorems fix and what they leave open

In `paschenBack_first_order`, `IsSymmetric` means Hermitian, `eigenspace Z (z : ℂ)` is the level and its `starProjection` is $P$. The hypotheses `hn`, `hu` and `hPA` state $\|u\|=1$, $Pu=u$ and $PAu=au$. `C` is chosen before `b`, but its value appears only in the proof.

`exists_eigenvalue_near` argues by contradiction, with `Finset.sum_lt_sum` as the weighted sum. `exists_state_correction` supplies $w$. `trial_residual` combines the equations for $u$ and $w$ by `linear_combination`, and the main theorem's `calc` block uses $\|v\|\ge1$. `paschenBack_nondegenerate` derives `hPA` from the spanning hypothesis. `paschenBack_witness` verifies the hypotheses for the Pauli pair, and `paschenBack_sharp` derives its secular equation and lower bound.

The theorem locates one eigenvalue for each $u$ and $b$. It doesn't count multiplicities, so different $u$ with equal $z$ and $a$ may be assigned the same eigenvalue, and it doesn't follow a state through crossings as $b$ changes.

The step left to the user is replacing the atom by a finite matrix linear in the field. This omits the diamagnetic term, which grows as $b^2$, and the states outside the basis.
